import Mathlib

/-!
# Correlation energy under uniform scaling of the electron density

An electron density n is scaled to n_g(r) = g³n(gr), with g > 0. Among wave functions with density n, the one minimising kinetic plus repulsion energy has these energies T and V_ee; the one minimising kinetic energy has T_s and W. Both are assumed to exist. The correlation energy is E_c = T_c+U_c, with T_c = T−T_s and U_c = V_ee−W.

In the theorems, Tc0 = T_c[n], Uc0 = U_c[n], Xs = T[n_g]/g²−T[n] and Ys = V_ee[n_g]/g−V_ee[n]. Taken as given are T_c[n_g] = g²(Tc0+Xs), U_c[n_g] = g(Uc0+Ys) and, for E(g) = E_c[n_g], the relation T_c[n_g] = g·dE/dg−E. The logarithm log is natural.

For the closed-shell Lee–Yang–Parr (LYP) correlation functional, s = cu+du/(1+du), where u = n^(−1/3)/g and c, d are the functional's constants.
-/

open Real

namespace CorrelationEnergyUnderUniformScalingOf

/-- The difference E_c[n_g] − gE_c[n], written out in kinetic and repulsion parts, equals g[(g − 1)Tc0 + gXs + Ys], where Tc0 is the kinetic correlation energy of the unscaled density. -/
theorem correlation_scaling_difference_via_unscaled_kinetic_part (g Xs Ys Tc0 Uc0 : ℝ) (hg : 0 < g) :
    g ^ 2 * (Tc0 + Xs) + g * (Uc0 + Ys) - g * (Tc0 + Uc0) = g * ((g - 1) * Tc0 + g * Xs + Ys) := by
  ring

/-- The difference E_c[n_g] − gE_c[n] also equals g[(g − 1)(Tc0 + Xs) + Xs + Ys], where Tc0 + Xs is T_c[n_g]/g². -/
theorem correlation_scaling_difference_via_scaled_kinetic_part (g Xs Ys Tc0 Uc0 : ℝ) (hg : 0 < g) :
    g ^ 2 * (Tc0 + Xs) + g * (Uc0 + Ys) - g * (Tc0 + Uc0) = g * ((g - 1) * (Tc0 + Xs) + Xs + Ys) := by
  ring

/-- For a correlation energy E(g) = −ln g, the kinetic part g·dE/dg − E equals ln g − 1 at every g > 0. -/
theorem kinetic_part_of_logarithmic_correlation_energy (g : ℝ) (hg : 0 < g) :
    g * deriv (fun g ↦ -log g) g + log g = log g - 1 := by
  have hder : HasDerivAt (fun g ↦ -log g) _ g :=
    ((hasDerivAt_id' _).log (by positivity)).fun_neg
  rw [hder.deriv]
  field_simp
  ring

/-- The stated combination of constants and terms linear in s equals −(3 + 7s)/72, a factor in the gradient term of the closed-shell LYP functional. -/
theorem lyp_gradient_factor_identity (s : ℝ) (hs : 0 < s) :
    (47 / 18 - 7 * s / 18 - (5 / 2 - s / 18) / 2 - (s - 11) / 36) / 4 - 2 / 3 + 2 * (2 / 3 - 1 / 4) / 4 = (-(3 + 7 * s)) / 72 := by
  ring

end CorrelationEnergyUnderUniformScalingOf
